import Mathlib

/-!
# Mean charge of a grain-boundary core with vacancies and protons

In an acceptor-doped oxide such as Y-doped BaZrO₃, each oxygen site of a grain-boundary core holds an oxygen ion (relative charge number 0), a vacancy (+2) or a hydroxide (+1). Defects on different sites interact only through the mean potential, and the core is in exchange equilibrium with the bulk at temperature T.

The reduced core potential is u = eφ₀/kT, with φ₀ measured relative to the bulk. KV = (x_V/x_O)·exp(−Δg_V/kT) and KH = (x_H/x_O)·exp(−Δg_H/kT), where x_V, x_H and x_O are the bulk site fractions of vacancies, hydroxides and oxygen ions, and Δg_V and Δg_H are the segregation energies (core minus bulk) of vacancies and protons.

In the core, the ratio of vacancies to oxygen ions is pa = KV·exp(−2u), and that of hydroxides to oxygen ions is pb = KH·exp(−u). The mean charge number per core site is (2pa + pb)/(1 + pa + pb).
-/

open Real

namespace MeanChargeOfAGrainBoundary

/-- The derivative of the mean charge number per core site with respect to the reduced core potential u is the square of the mean minus the mean square of the site charge number. This is the negative of the variance of the site charge number. -/
theorem deriv_mean_charge_eq_neg_variance (KV KH u : ℝ) (hKV : 0 < KV) (hKH : 0 < KH) (hu : 0 < u) :
    deriv (fun u ↦ (2 * KV * exp ((-2) * u) + KH * exp (-u)) / (1 + KV * exp ((-2) * u) + KH * exp (-u))) u = ((2 * KV * exp ((-2) * u) + KH * exp (-u)) / (1 + KV * exp ((-2) * u) + KH * exp (-u))) ^ 2 - (4 * KV * exp ((-2) * u) + KH * exp (-u)) / (1 + KV * exp ((-2) * u) + KH * exp (-u)) := by
  have hder : HasDerivAt (fun u ↦ (2 * KV * exp ((-2) * u) + KH * exp (-u)) / (1 + KV * exp ((-2) * u) + KH * exp (-u))) _ u :=
    ((((hasDerivAt_id' _).const_mul (-2)).exp.const_mul (2 * KV)).fun_add ((hasDerivAt_id' _).fun_neg.exp.const_mul KH)).fun_div (((((hasDerivAt_id' _).const_mul (-2)).exp.const_mul KV).const_add 1).fun_add ((hasDerivAt_id' _).fun_neg.exp.const_mul KH)) (by positivity)
  rw [hder.deriv]
  field_simp
  ring

/-- At a fixed ratio pb of hydroxides to oxygen ions, the derivative of the mean charge number per core site with respect to the ratio pa of vacancies to oxygen ions is (2 + pb)/(1 + pa + pb)². -/
theorem deriv_mean_charge_wrt_vacancy_ratio (pa pb : ℝ) (hpa : 0 < pa) (hpb : 0 < pb) :
    deriv (fun pa ↦ (2 * pa + pb) / (1 + pa + pb)) pa = (2 + pb) / (1 + pa + pb) ^ 2 := by
  have hder : HasDerivAt (fun pa ↦ (2 * pa + pb) / (1 + pa + pb)) _ pa :=
    (((hasDerivAt_id' _).const_mul 2).add_const pb).fun_div (((hasDerivAt_id' _).const_add 1).add_const pb) (by positivity)
  rw [hder.deriv]
  ring

/-- At a fixed ratio pa of vacancies to oxygen ions, the derivative of the mean charge number per core site with respect to the ratio pb of hydroxides to oxygen ions is (1 − pa)/(1 + pa + pb)². -/
theorem deriv_mean_charge_wrt_hydroxide_ratio (pa pb : ℝ) (hpa : 0 < pa) (hpb : 0 < pb) :
    deriv (fun pb ↦ (2 * pa + pb) / (1 + pa + pb)) pb = (1 - pa) / (1 + pa + pb) ^ 2 := by
  have hder : HasDerivAt (fun pb ↦ (2 * pa + pb) / (1 + pa + pb)) _ pb :=
    ((hasDerivAt_id' _).const_add (2 * pa)).fun_div ((hasDerivAt_id' _).const_add (1 + pa)) (by positivity)
  rw [hder.deriv]
  ring

end MeanChargeOfAGrainBoundary
